import Mathlib

/-!
# Debye equation of a polar liquid: permittivity, apparent moment and local field

A polar liquid has N molecules per volume, each with polarisability α and a permanent dipole moment. In the Debye equation, the Lorentz field both polarises the molecules and orients their dipoles. The static relative permittivity is ep, and x = Nα/(3ε₀), with ε₀ the vacuum permittivity. Without permanent moments the permittivity would be (1 + 2x)/(1 − x), written ei where it is a variable of its own. The ratio t = T_c/T compares the temperature T_c, at which the Debye permittivity diverges, with the temperature T. The Debye equation then reads (ep − 1)/(ep + 2) = x + (1 − x)t. The apparent moment is the permanent moment that this equation assigns to a given ep; at fixed T, N and α its square is proportional to (ep − ei)/(ep + 2). The cavity model places a rigid dipole in an empty sphere of volume 1/N, surrounded by a continuum of permittivity ep.
-/

open Real

namespace DebyeEquationOfAPolarLiquid

/-- The permittivity given by the Debye equation equals the permittivity without permanent moments, (1 + 2x)/(1 − x), plus a term proportional to t/(1 − t), that is, to T_c/(T − T_c). The factor of proportionality is the permittivity without permanent moments plus 2. -/
theorem debye_permittivity_eq_induced_add_orientational (x t : ℝ) (hx : 0 < x) (ht : 0 < t) (hne : 1 - x - (1 - x) * t ≠ 0) (hne1 : 1 - x ≠ 0)
    (hne2 : 1 - t ≠ 0) :
    1 + 3 * (x + (1 - x) * t) / (1 - x - (1 - x) * t) = (1 + 2 * x) / (1 - x) + ((1 + 2 * x) / (1 - x) + 2) * t / (1 - t) := by
  field_simp
  ring

/-- Subtracting the induced part x from the Debye ratio (ep − 1)/(ep + 2) leaves 1 − x times the excess of ep over the permittivity without permanent moments, divided by ep + 2. -/
theorem debye_ratio_sub_induced_part (x ep : ℝ) (hx : 0 < x) (hep : 0 < ep) (hne : 1 - x ≠ 0) :
    (ep - 1) / (ep + 2) - x = (1 - x) * (ep - (1 + 2 * x) / (1 - x)) / (ep + 2) := by
  field_simp
  ring

/-- The derivative of the logarithm of the apparent moment with respect to the logarithm of the permittivity ep, at fixed ei, is ep(ei + 2)/(2(ep + 2)(ep − ei)). -/
theorem apparent_moment_log_log_sensitivity (ep ei : ℝ) (hep : 0 < ep) (hei : 0 < ei) (hne : 2 * (ep - ei) / (ep + 2) ≠ 0)
    (hne1 : 2 * (ep + 2) * (ep - ei) ≠ 0) :
    ep * deriv (fun ep ↦ (ep - ei) / (ep + 2)) ep / (2 * (ep - ei) / (ep + 2)) = ep * (ei + 2) / (2 * (ep + 2) * (ep - ei)) := by
  have hder : HasDerivAt (fun ep ↦ (ep - ei) / (ep + 2)) _ ep :=
    ((hasDerivAt_id' _).sub_const ei).fun_div ((hasDerivAt_id' _).add_const 2) (by positivity)
  rw [hder.deriv]
  field_simp
  ring

/-- For rigid dipoles, the cavity field and the mean reaction field add up to the Lorentz field, with all three given in units of the macroscopic field. -/
theorem cavity_field_add_mean_reaction_field_eq_lorentz_field (ep : ℝ) (hep : 0 < ep) :
    3 * ep / (2 * ep + 1) + 2 * (ep - 1) ^ 2 / (3 * (2 * ep + 1)) = (ep + 2) / 3 := by
  field_simp
  ring

end DebyeEquationOfAPolarLiquid
